import Mathlib

/-!
# Shear thickening of a dense slurry in the Wyart–Cates model

A slurry with solids fraction p is in steady, homogeneous simple shear at shear stress s. In the Wyart–Cates model the fraction of frictional contacts is exp(−sx/s), where sx is the onset stress. The jamming fraction is J = p0 − w·exp(−sx/s): p0 is its value without frictional contacts, and w is p0 minus its value when all contacts are frictional. Where p < J the slurry flows with viscosity A/(J − p)², A being a constant, so the shear rate is s·(J − p)²/A. The variable u is √(sx/s).

For a general exponent n the viscosity is A/(J − p)ⁿ. With x = sx/s, the shear rate of the flowing slurry is then stationary in s at fixed p where (p0 − p)/w = (1 + n·x)·exp(−x).
-/

open Real

namespace ShearThickeningOfADenseSlurry

/-- At fixed solids fraction, the derivative of the shear rate with respect to the shear stress is w·(J − p)/A times the difference between (p0 − p)/w and (1 + 2·sx/s)·exp(−sx/s). -/
theorem deriv_shear_rate_wrt_stress (s sx w p0 p A : ℝ) (hs : 0 < s) (hsx : 0 < sx) (hw : 0 < w) (hp0 : 0 < p0) (hp : 0 < p)
    (hA : 0 < A) :
    deriv (fun s ↦ s * (p0 - w * exp ((-sx) / s) - p) ^ 2 / A) s = w * (p0 - w * exp ((-sx) / s) - p) / A * ((p0 - p) / w - (1 + 2 * sx / s) * exp ((-sx) / s)) := by
  have hder : HasDerivAt (fun s ↦ s * (p0 - w * exp ((-sx) / s) - p) ^ 2 / A) _ s :=
    ((hasDerivAt_id' _).fun_mul ((((((hasDerivAt_const _ (-sx)).fun_div (hasDerivAt_id' _) (by positivity)).exp.const_mul w).const_sub p0).sub_const p).fun_pow 2)).div_const A
  rw [hder.deriv]
  field_simp
  ring

/-- At the shear stress sx/u², the shear rate multiplied by A/(w²·sx) equals the square of ((p0 − p)/w − exp(−u²))/u. -/
theorem scaled_shear_rate_eq_sq (u sx w p0 p A : ℝ) (hu : 0 < u) (hsx : 0 < sx) (hw : 0 < w) (hp0 : 0 < p0) (hp : 0 < p)
    (hA : 0 < A) :
    A * (sx / u ^ 2 * (p0 - w * exp ((-sx) / (sx / u ^ 2)) - p) ^ 2 / A) / (w ^ 2 * sx) = (((p0 - p) / w - exp (-u ^ 2)) / u) ^ 2 := by
  field_simp
  ring

/-- For viscosity exponent n, the value (1 + n·x)·exp(−x) of (p0 − p)/w at which the shear rate is stationary has the derivative (n − 1 − n·x)·exp(−x) with respect to x. -/
theorem deriv_stationarity_function (x n : ℝ) (hx : 0 < x) (hn : 0 < n) :
    deriv (fun x ↦ (1 + n * x) * exp (-x)) x = (n - 1 - n * x) * exp (-x) := by
  have hder : HasDerivAt (fun x ↦ (1 + n * x) * exp (-x)) _ x :=
    (((hasDerivAt_id' _).const_mul n).const_add 1).fun_mul (hasDerivAt_id' _).fun_neg.exp
  rw [hder.deriv]
  ring

/-- At x = (n − 1)/n, the function (1 + n·x)·exp(−x) takes the value n·exp(−(n − 1)/n). -/
theorem stationarity_function_at_critical_point (n : ℝ) (hn : 0 < n) :
    (1 + n * ((n - 1) / n)) * exp (-((n - 1) / n)) = n * exp ((-(n - 1)) / n) := by
  field_simp
  ring

end ShearThickeningOfADenseSlurry
